import Mathlib

/-!
# Hardy's inequality and the stability of hydrogen: two algebraic steps

A particle of mass m moves in the Coulomb potential −κ/r, with κ > 0. Set a = ħ²/(mκ) and E* = κ/a. Hardy's inequality ⟨p²⟩ ≥ (ħ²/4)⟨r⁻²⟩ bounds its energy below by the mean value of ħ²/(8mr²) − κ/r. The symbol x is the dimensionless distance r/a.

The constant 1/4 is tested on normalised states proportional to r^(η−1/2)·exp(−r/b), where b > 0 is a length and η > 0 is written eta. For these states, the following are taken as given:
b⟨r⁻¹⟩ = 2/(2η+1),
b²⟨r⁻²⟩ = 2/(η(2η+1)),
b²⟨p²⟩/ħ² = (η−1/2)²·b²⟨r⁻²⟩ − (2η−1)·b⟨r⁻¹⟩ + 1.
The theorems prove algebraic identities between these expressions; the integrals and Hardy's inequality are not proved here.
-/

open Real

namespace HardySInequalityAndTheStability

/-- For η > 0, the expression for b²⟨p²⟩/ħ² in the state proportional to r^(η−1/2)·exp(−r/b), with the given values of ⟨r⁻²⟩ and ⟨r⁻¹⟩ inserted, equals 1/(2η). -/
theorem trial_state_mean_square_momentum_simplifies (eta : ℝ) (heta : 0 < eta) :
    (eta - 1 / 2) ^ 2 * 2 / (eta * (2 * eta + 1)) - (2 * eta - 1) * 2 / (2 * eta + 1) + 1 = 1 / (2 * eta) := by
  field_simp
  ring

/-- For x = r/a > 0, the sum of the Hardy term 1/(8x²) and the Coulomb potential −1/x, both in units of E*, equals (1/x − 4)²/8 − 2. -/
theorem hardy_plus_coulomb_potential_completed_square (x : ℝ) (hx : 0 < x) :
    1 / (8 * x ^ 2) - 1 / x = (1 / x - 4) ^ 2 / 8 - 2 := by
  ring

end HardySInequalityAndTheStability
